import Mathlib

/-!
# Avalanche triggering in a single-photon diode: electron step and pair failure profile

In the avalanche layer of a silicon diode, electrons drift towards +x and holes towards −x. Carriers act independently, and their ionisation coefficients (per unit length) depend only on the local field, which stays fixed. A carrier fails if it starts no self-sustaining avalanche.

For an electron's step of length h1, q1 and r1 are the failure probabilities of an electron and a hole at the starting position, s1 is the derivative of the electron's failure probability with respect to position there, and m0 is the electron ionisation coefficient. Ionisation leaves two electrons and one hole.

For the profile across a layer with uniform field, x1 is the distance from the face where electrons enter, and m1 and n1 are the ionisation coefficients of electrons and holes. c1 is a/(1 − a), with a the trigger probability of an electron started at that face. us is the probability that both carriers of a pair released at x1 fail.
-/

open Real

namespace AvalancheTriggeringInASinglePhoton

/-- The failure probability written for an electron's step, with the value at the end of the step taken as q1 + s1·h1, has the derivative s1 − m0·q1·(1 − q1·r1) with respect to the step length at zero step length. -/
theorem deriv_electron_step_failure_at_zero (q1 r1 s1 m0 : ℝ) (hq1 : 0 < q1) (hr1 : 0 < r1) (hs1 : 0 < s1) (hm0 : 0 < m0) :
    deriv (fun h1 ↦ (1 - m0 * h1) * (q1 + s1 * h1) + m0 * h1 * q1 ^ 2 * r1) 0 = s1 - m0 * q1 * (1 - q1 * r1) := by
  have hder : HasDerivAt (fun h1 ↦ (1 - m0 * h1) * (q1 + s1 * h1) + m0 * h1 * q1 ^ 2 * r1) _ 0 :=
    ((((hasDerivAt_id' _).const_mul m0).const_sub 1).fun_mul (((hasDerivAt_id' _).const_mul s1).const_add q1)).fun_add ((((hasDerivAt_id' _).const_mul m0).mul_const (q1 ^ 2)).mul_const r1)
  rw [hder.deriv]
  ring

/-- The pair failure probability 1/(1 + c1·exp(−(m1 − n1)·x1)) changes with position at the rate (m1 − n1)·us·(1 − us). -/
theorem deriv_pair_failure_profile (x1 c1 m1 n1 us : ℝ) (hx1 : 0 < x1) (hc1 : 0 < c1) (hm1 : 0 < m1) (hn1 : 0 < n1)
    (eus : us = 1 / (1 + c1 * exp ((-(m1 - n1)) * x1))) :
    deriv (fun x1 ↦ 1 / (1 + c1 * exp ((-(m1 - n1)) * x1))) x1 = (m1 - n1) * us * (1 - us) := by
  subst eus
  have hder : HasDerivAt (fun x1 ↦ 1 / (1 + c1 * exp ((-(m1 - n1)) * x1))) _ x1 :=
    (hasDerivAt_const _ 1).fun_div ((((hasDerivAt_id' _).const_mul (-(m1 - n1))).exp.const_mul c1).const_add 1) (by positivity)
  rw [hder.deriv]
  field_simp
  ring

end AvalancheTriggeringInASinglePhoton
